import Mathlib

/-!
# Crossing of the (110) and (100) etch rates of silicon under a site-blocking additive

An alkaline solution etches the (100) and (110) faces of silicon, a diamond lattice with cube edge a. An additive at constant free concentration cc adsorbs on equivalent, independent sites (Langmuir adsorption) and blocks etching there; etching leaves the occupancy unchanged. Empty sites fill at rate ka·cc and occupied sites empty at rate kd; t is time. With adsorption constant K = ka/kd, a face has steady coverage K·cc/(1 + K·cc), and its steady etch rate is its additive-free rate divided by 1 + K·cc.

A and B are the additive-free rates of (110) and (100), and Ka and Kb their respective adsorption constants. Further, r = A/B, k = Ka/Kb, and x = Kb·cc is the reduced concentration. The steady rates cross at x* = (r − 1)/(k − r), which is positive when r lies strictly between 1 and k.
-/

open Real

namespace CrossingOfTheAndEtchRates

/-- For t > 0, the coverage θ(t) = θₛ·(1 − exp(−(ka·cc + kd)·t)) of an initially bare face satisfies the site balance dθ/dt = ka·cc − (ka·cc + kd)·θ. The steady coverage θₛ is written as ka·cc/(ka·cc + kd) on the left and as K·cc/(1 + K·cc), with K = ka/kd, on the right. -/
theorem coverage_relaxation_satisfies_site_balance (ka kd cc t : ℝ) (hka : 0 < ka) (hkd : 0 < kd) (hcc : 0 < cc) (ht : 0 < t) :
    deriv (fun t ↦ ka * cc / (ka * cc + kd) * (1 - exp ((-(ka * cc + kd)) * t))) t = ka * cc - (ka * cc + kd) * (ka / kd * cc / (1 + ka / kd * cc)) * (1 - exp ((-(ka * cc + kd)) * t)) := by
  have hder : HasDerivAt (fun t ↦ ka * cc / (ka * cc + kd) * (1 - exp ((-(ka * cc + kd)) * t))) _ t :=
    (((hasDerivAt_id' _).const_mul (-(ka * cc + kd))).exp.const_sub 1).const_mul (ka * cc / (ka * cc + kd))
  rw [hder.deriv]
  field_simp
  ring

/-- The spacing 2a/(4√2) of the (110) atomic layers is √2 times the spacing a/4 of the (100) layers. -/
theorem layer_spacing_ratio_110_to_100_eq_sqrt_two (a : ℝ) (ha : 0 < a) :
    2 * a / (4 * √2) / (a / 4) = √2 := by
  grind

/-- The steady (110) rate minus the steady (100) rate equals A − B − (B·Ka − A·Kb)·cc divided by (1 + Ka·cc)(1 + Kb·cc). -/
theorem etch_rate_difference_over_common_denominator (cc A B Ka Kb : ℝ) (hcc : 0 < cc) (hA : 0 < A) (hB : 0 < B) (hKa : 0 < Ka) (hKb : 0 < Kb) :
    A / (1 + Ka * cc) - B / (1 + Kb * cc) = (A - B - (B * Ka - A * Kb) * cc) / ((1 + Ka * cc) * (1 + Kb * cc)) := by
  field_simp
  ring

/-- In units of the additive-free (100) rate, the steady (110) rate minus the steady (100) rate equals r − 1 − (k − r)·x divided by (1 + x)(1 + k·x). -/
theorem reduced_etch_rate_difference (x r k : ℝ) (hx : 0 < x) (hr : 0 < r) (hk : 0 < k) :
    r / (1 + k * x) - 1 / (1 + x) = (r - 1 - (k - r) * x) / ((1 + x) * (1 + k * x)) := by
  field_simp
  ring

/-- The ratio r(1 + x)/(1 + k·x) of the steady (110) rate to the steady (100) rate has the derivative r(1 − k)/(1 + k·x)² with respect to the reduced concentration x. -/
theorem etch_rate_ratio_derivative (x r k : ℝ) (hx : 0 < x) (hr : 0 < r) (hk : 0 < k) :
    deriv (fun x ↦ r * (1 + x) / (1 + k * x)) x = r * (1 - k) / (1 + k * x) ^ 2 := by
  have hder : HasDerivAt (fun x ↦ r * (1 + x) / (1 + k * x)) _ x :=
    (((hasDerivAt_id' _).const_add 1).const_mul r).fun_div (((hasDerivAt_id' _).const_mul k).const_add 1) (by positivity)
  rw [hder.deriv]
  ring

/-- At x* = (r − 1)/(k − r), with k ≠ r and k ≠ 1, the steady (110) rate in units of the additive-free (100) rate equals (k − r)/(k − 1). -/
theorem etch_rate_110_at_crossing (r k : ℝ) (hr : 0 < r) (hk : 0 < k) (hne : 1 + k * ((r - 1) / (k - r)) ≠ 0)
    (hne1 : k - r ≠ 0) (hne2 : k - 1 ≠ 0) :
    r / (1 + k * ((r - 1) / (k - r))) = (k - r) / (k - 1) := by
  grind

/-- At x* = (r − 1)/(k − r), with k ≠ r and k ≠ 1, the steady coverage x*/(1 + x*) of the (100) face equals (r − 1)/(k − 1). -/
theorem coverage_100_at_crossing (r k : ℝ) (hr : 0 < r) (hk : 0 < k) (hne : 1 + (r - 1) / (k - r) ≠ 0) (hne1 : k - r ≠ 0)
    (hne2 : k - 1 ≠ 0) :
    (r - 1) / (k - r) / (1 + (r - 1) / (k - r)) = (r - 1) / (k - 1) := by
  grind

/-- At x* = (r − 1)/(k − r), with k ≠ r and k ≠ 1, the steady coverage k·x*/(1 + k·x*) of the (110) face equals k(r − 1)/(r(k − 1)). -/
theorem coverage_110_at_crossing (r k : ℝ) (hr : 0 < r) (hk : 0 < k) (hne : 1 + k * ((r - 1) / (k - r)) ≠ 0)
    (hne1 : k - r ≠ 0) (hne2 : r * (k - 1) ≠ 0) :
    k * ((r - 1) / (k - r)) / (1 + k * ((r - 1) / (k - r))) = k * (r - 1) / (r * (k - 1)) := by
  grind

end CrossingOfTheAndEtchRates
